import Mathlib

/-!
# Porosity of a titania film made by annealing titanicone

A titanicone film on a rigid substrate is annealed in oxygen to porous TiO₂. Unless stated otherwise, its area is unchanged, no titanium enters or leaves, and the remaining solid is pure TiO₂ of uniform density.

The thicknesses before and after annealing are a and b; r is the titanicone density, voids included; q is the density of the solid TiO₂, pores excluded; u is the mass of TiO₂ obtained per mass of titanicone. The oxide volume per unit area is then u·r·a/q, and the porosity (pore volume divided by film volume) is φ = 1 − u·r·a/(q·b).

Further, s = 1 − b/a is the fractional shrinkage and v is the volume per unit area of a solid residue. The symbol t is the fraction of titanium lost in the theorem on titanium loss, and a relative error in the theorem on overestimated inputs.
-/

open Real

namespace PorosityOfATitaniaFilmMade

/-- With final thickness b = a(1 − s), where s > 0 and s ≠ 1, the porosity equals (φ₀ − s)/(1 − s). Here φ₀ = 1 − u·r/q is the porosity without shrinkage. -/
theorem porosity_in_terms_of_shrinkage (a u r q s : ℝ) (ha : 0 < a) (hu : 0 < u) (hr : 0 < r) (hq : 0 < q) (hs : 0 < s)
    (hne : q * a * (1 - s) ≠ 0) (hne1 : 1 - s ≠ 0) :
    1 - u * r * a / (q * a * (1 - s)) = (1 - u * r / q - s) / (1 - s) := by
  field_simp
  ring

/-- If loss of a fraction t of the titanium multiplies the oxide mass by 1 − t, the porosity becomes φ + t(1 − φ), where φ is the value without loss. -/
theorem porosity_correction_for_titanium_loss (a b u r q t : ℝ) (ha : 0 < a) (hb : 0 < b) (hu : 0 < u) (hr : 0 < r) (hq : 0 < q)
    (ht : 0 < t) :
    1 - (1 - t) * u * r * a / (q * b) = 1 - u * r * a / (q * b) + t * u * r * a / (q * b) := by
  ring

/-- With a solid residue of volume v per unit area, the pore volume per unit area, b − u·r·a/q − v, divided by the thickness b equals φ − v/b, where φ is the value without residue. -/
theorem porosity_correction_for_solid_residue (a b u r q v : ℝ) (ha : 0 < a) (hb : 0 < b) (hu : 0 < u) (hr : 0 < r) (hq : 0 < q)
    (hv : 0 < v) :
    (b - u * r * a / q - v) / b = 1 - u * r * a / (q * b) - v / b := by
  field_simp

/-- If either the final thickness b or the oxide density q is overestimated by a factor 1 + t, with t > 0, the calculated porosity rises by (1 − φ)·t/(1 + t). -/
theorem porosity_error_from_overestimated_thickness_or_oxide_density (a b u r q t : ℝ) (ha : 0 < a) (hb : 0 < b) (hu : 0 < u) (hr : 0 < r) (hq : 0 < q)
    (ht : 0 < t) :
    1 - u * r * a / (q * b * (1 + t)) - (1 - u * r * a / (q * b)) = u * r * a / (q * b) * t / (1 + t) := by
  field_simp
  ring

/-- The final thickness b times the derivative of φ with respect to b, at fixed a, u, r and q, equals the solid volume fraction u·r·a/(q·b) = 1 − φ. -/
theorem thickness_times_porosity_derivative_eq_solid_fraction (a b u r q : ℝ) (ha : 0 < a) (hb : 0 < b) (hu : 0 < u) (hr : 0 < r) (hq : 0 < q) :
    b * deriv (fun b ↦ 1 - u * r * a / (q * b)) b = u * r * a / (q * b) := by
  have hder : HasDerivAt (fun b ↦ 1 - u * r * a / (q * b)) _ b :=
    ((hasDerivAt_const _ (u * r * a)).fun_div ((hasDerivAt_id' _).const_mul q) (by positivity)).const_sub 1
  rw [hder.deriv]
  field_simp
  ring

end PorosityOfATitaniaFilmMade
